import Mathlib

/-!
# Water feedback and HF depletion in the vapour etching of an oxide channel

HF vapour etches a channel of length x into oxide: SiO₂ + 4 HF → SiF₄ + 2 H₂O. Assuming a front speed v of first order in each gas and quasi-steady diffusion, the rate law, water balance and HF balance are

v = sk·w·c/c₀,
sD·(w−sw)/x = 2·sN·v,
D_F·(c₀−c)/x = 4·sN·v.

Here w and c are the water and HF concentrations at the front, sw and c₀ their feed values, sD and D_F their diffusion coefficients, sk the rate coefficient, and sN the number of SiO₂ units per volume.

With x* = sD/(2·sN·sk), the scaled length is xi = x/x*, the scaled speed s = v/(sk·sw), the relative water surplus q = (w−sw)/sw, and the depletion parameter m = 2·sD·sw/(D_F·c₀). Then q = xi·s, c/c₀ = 1−m·q and s = (1+q)(1−m·q). The excess-HF approximation sets c = c₀ and drops the HF balance.
-/

open Real

namespace WaterFeedbackAndHfDepletionIn

/-- At length x = xi·x* with xi ≠ 1, the excess-HF expressions w = sw/(1−xi) and v = sk·sw/(1−xi) make the diffusive flux of water equal to its rate of release per unit area, 2·sN·v. -/
theorem excess_hf_solution_satisfies_water_balance (xi sD sN sk sw : ℝ) (hxi : 0 < xi) (hsD : 0 < sD) (hsN : 0 < sN) (hsk : 0 < sk)
    (hsw : 0 < sw) (hne : 1 - xi ≠ 0) :
    sD * (sw / (1 - xi) - sw) / (xi * sD / (2 * sN * sk)) = 2 * sN * sk * sw / (1 - xi) := by
  field_simp
  ring

/-- At the scaled length xi = 1/(1+m), the excess-HF water ratio w/sw = 1/(1−xi) equals 1 + 1/m, the value at which the HF balance leaves no HF at the front. -/
theorem excess_hf_water_meets_depletion_bound (m : ℝ) (hm : 0 < m) (hne : 1 - 1 / (1 + m) ≠ 0) :
    1 / (1 - 1 / (1 + m)) = 1 + 1 / m := by
  grind

/-- With q = xi·s substituted, the difference between the two sides of the scaled rate law s = (1+q)(1−m·q) equals the quadratic m·xi²·s² + [1−(1−m)·xi]·s − 1 in the scaled speed. -/
theorem rate_law_as_quadratic_in_speed (xi m s : ℝ) (hxi : 0 < xi) (hm : 0 < m) (hs : 0 < s) :
    s - (1 + xi * s) * (1 - m * xi * s) = m * xi ^ 2 * s ^ 2 + (1 - (1 - m) * xi) * s - 1 := by
  ring

/-- The scaled length q/[(1+q)(1−m·q)] has derivative (1+m·q²)/[(1+q)(1−m·q)]² with respect to the water surplus q, for positive m and q where the denominator is nonzero. -/
theorem derivative_of_length_in_water_surplus (m q : ℝ) (hm : 0 < m) (hq : 0 < q) (hne : (1 + q) * (1 - m * q) ≠ 0)
    (hne1 : ((1 + q) * (1 - m * q)) ^ 2 ≠ 0) :
    deriv (fun q ↦ q / ((1 + q) * (1 - m * q))) q = (1 + m * q ^ 2) / ((1 + q) * (1 - m * q)) ^ 2 := by
  have hder : HasDerivAt (fun q ↦ q / ((1 + q) * (1 - m * q))) _ q :=
    (hasDerivAt_id' _).fun_div (((hasDerivAt_id' _).const_add 1).fun_mul (((hasDerivAt_id' _).const_mul m).const_sub 1)) hne
  rw [hder.deriv]
  ring

/-- For positive m and q with m·q ≠ 1, the reciprocal of the scaled speed (1+q)(1−m·q) has the partial fraction form [1/(1+q) + m/(1−m·q)]/(1+m). -/
theorem inverse_speed_partial_fractions (m q : ℝ) (hm : 0 < m) (hq : 0 < q) (hne : 1 - m * q ≠ 0)
    (hne1 : (1 + q) * (1 - m * q) ≠ 0) :
    (1 / (1 + q) + m / (1 - m * q)) / (1 + m) = 1 / ((1 + q) * (1 - m * q)) := by
  grind

end WaterFeedbackAndHfDepletionIn
